import Mathlib

/-!
# Stray-field and wall energy of the laminar pattern in a superconducting foil

A laterally unbounded foil of thickness y lies in a uniform perpendicular field H₀ and is divided into alternating normal and superconducting laminae of period p. The normal fraction is r, the superconducting fraction is 1 − r, and x = H₀/Hc, where Hc is the thermodynamic critical field. Energies are counted per unit area in units of μ₀Hc²/2.

Each normal–superconducting wall costs w per unit wall area, w being the wall length. With two walls per period, the walls cost 2yw/p per unit foil area. All flux passes through the normal laminae, where the field is x/r in units of Hc. As a model premise, the field stays bundled up to a healing length p·r·(1 − r) outside each of the two faces and is uniform beyond it. Within these healing layers the mean energy density exceeds that of the uniform field by r(x/r)² − x².
-/

open Real

namespace StrayFieldAndWallEnergyOf

/-- The excess field energy density r(x/r)² − x², multiplied by the total thickness 2p·r·(1 − r) of the two healing layers, equals 2p(1 − r)²x². -/
theorem stray_field_energy_of_healing_layers (x r p : ℝ) (hx : 0 < x) (hr : 0 < r) (hp : 0 < p) :
    2 * p * r * (1 - r) * (r * (x / r) ^ 2 - x ^ 2) = 2 * p * (1 - r) ^ 2 * x ^ 2 := by
  field_simp

/-- At the period p = √(yw)/(x(1 − r)), with r ≠ 1, the wall energy 2yw/p and the stray-field energy 2p(1 − r)²x² add up to 4x(1 − r)√(yw). -/
theorem wall_plus_stray_field_energy_at_selected_period (x y w r : ℝ) (hx : 0 < x) (hy : 0 < y) (hw : 0 < w) (hr : 0 < r)
    (hne : √(y * w) / (x * (1 - r)) ≠ 0) (hne1 : x * (1 - r) ≠ 0) :
    2 * y * w / (√(y * w) / (x * (1 - r))) + 2 * (√(y * w) / (x * (1 - r))) * (1 - r) ^ 2 * x ^ 2 = 4 * x * (1 - r) * √(y * w) := by
  field_simp
  rw [Real.sq_sqrt (by positivity)]
  ring

end StrayFieldAndWallEnergyOf
